import Mathlib

/-!
# Parasitic pole of a directly modulated laser diode

A buried InP laser diode above threshold is modulated by a source of real impedance z. The ac part of the junction voltage is taken as zero, so the source sees the pad capacitance C in parallel with the series resistance r of the laser. The laser current then carries the low-pass factor 1/(1 + i·x/p), where x is the modulation frequency and p is the frequency of the parasitic pole, p = (1/r + 1/z)/(2πC). The squared magnitude of this factor is 1/(1 + (x/p)²). When r or z is changed, C is held fixed, so the ratio of the new pole frequency to the old one is the ratio of the new sum 1/r + 1/z to the old one.
-/

open Real

namespace ParasiticPoleOfADirectlyModulated

/-- The derivative of the squared magnitude 1/(1 + (x/p)²) of the parasitic low-pass factor with respect to the pole frequency p, at fixed modulation frequency x, is 2px²/(p² + x²)². -/
theorem deriv_parasitic_factor_sq_magnitude_wrt_pole (x p : ℝ) (hx : 0 < x) (hp : 0 < p) :
    deriv (fun p ↦ 1 / (1 + (x / p) ^ 2)) p = 2 * p * x ^ 2 / (p ^ 2 + x ^ 2) ^ 2 := by
  have hder : HasDerivAt (fun p ↦ 1 / (1 + (x / p) ^ 2)) _ p :=
    (hasDerivAt_const _ 1).fun_div ((((hasDerivAt_const _ x).fun_div (hasDerivAt_id' _) (by positivity)).fun_pow 2).const_add 1) (by positivity)
  rw [hder.deriv]
  grind

/-- Doubling the series resistance r multiplies the sum 1/r + 1/z, and with it the pole frequency, by 1 − z/(2(r + z)). -/
theorem pole_ratio_of_doubled_series_resistance (r z : ℝ) (hr : 0 < r) (hz : 0 < z) :
    (1 / (2 * r) + 1 / z) / (1 / r + 1 / z) = 1 - z / (2 * (r + z)) := by
  field_simp
  ring

/-- Halving the source impedance z multiplies the sum 1/r + 1/z, and with it the pole frequency, by 1 + r/(r + z). -/
theorem pole_ratio_of_halved_source_impedance (r z : ℝ) (hr : 0 < r) (hz : 0 < z) :
    (1 / r + 2 / z) / (1 / r + 1 / z) = 1 + r / (r + z) := by
  field_simp
  ring

end ParasiticPoleOfADirectlyModulated
